import Mathlib

/-!
# Core polarisation in a two-electron ion: energy denominator and r⁻⁶ coefficient

A fixed nucleus of charge z binds one electron in 1s and a second one in an outer orbital with l ≥ 2. The motion is non-relativistic, and exchange and penetration are omitted. The polarisation of the core shifts the energy, which is taken to second order in the multipole interaction and through r⁻⁶, where r is the distance of the outer electron from the nucleus. Atomic units are used.

The symbol a is the excitation energy of the core. The symbol b is the energy of the outer electron in an intermediate state minus that of its unperturbed orbital, here a positive number. The quadrupole polarisability of the core is α₂ = 15/z⁶. The non-adiabatic coefficient β₁ = 43/(8z⁶) is the sum, over the excited core p states, of the squared matrix element of one Cartesian component of the inner electron's position divided by the squared excitation energy.
-/

open Real

namespace CorePolarisationInATwoElectron

/-- For positive a and b, the inverse of the total excitation energy a + b equals the adiabatic term 1/a minus the first non-adiabatic term b/a² plus the remainder b²/(a²(a + b)). -/
theorem inv_excitation_energy_eq_adiabatic_sub_nonadiabatic_add_remainder (a b : ℝ) (ha : 0 < a) (hb : 0 < b) :
    1 / (a + b) = 1 / a - b / a ^ 2 + b ^ 2 / (a ^ 2 * (a + b)) := by
  field_simp
  ring

/-- With α₂ = 15/z⁶ and β₁ = 43/(8z⁶), the coefficient −(α₂ − 6β₁)/2 of the mean value of r⁻⁶ in the energy shift equals 69/(8z⁶). -/
theorem net_r_inv_six_coefficient_eq (z : ℝ) (hz : 0 < z) :
    (-(15 / z ^ 6 - 6 * 43 / (8 * z ^ 6))) / 2 = 69 / (8 * z ^ 6) := by
  ring

end CorePolarisationInATwoElectron
